# In a finite one-electron model, the sum-rule weight divided by the energy gap bounds the gauge-invariant spread

## Occupied states, positions and the spread

Let $H$ be the Hermitian one-electron Hamiltonian, $P$ the orthogonal projector onto the occupied states, and $Q = 1-P$ the projector onto the empty ones. $P$ commutes with $H$. The Hermitian operators $X_\alpha$ are the position components. Write $[A,B]=AB-BA$ and define

$$\Omega=\sum_\alpha \mathrm{tr}(P X_\alpha Q X_\alpha),\qquad W=\tfrac12\sum_\alpha \mathrm{tr}\big(P[X_\alpha,[H,X_\alpha]]\big).$$

$\Omega$ is the gauge-invariant part of the Wannier spread, usually written $\Omega_{\mathrm I}$. It depends on the occupied space only, so a unitary mixing of the occupied orbitals leaves it unchanged. $W$ is the weight in the oscillator-strength sum rule, with units of energy times length squared.

The energies $v$ and $c$ are an upper bound on the occupied levels and a lower bound on the empty ones. The physical question is how far a gap $c-v>0$ limits $\Omega$.

## The inequality and its Lean form

The result is

$$(c-v)\,\Omega\le W,\qquad\text{and hence}\qquad \Omega\le \frac{W}{c-v}\quad\text{if } v<c.$$

These are `gap_mul_spread_le` and `spread_le_div_gap`. The first doesn't require $v<c$.

Operators are complex square matrices over a finite index type `n`, which stands for an orthonormal basis. The finite type `ι` labels the position components. `IsBandProjector H P` collects the conditions on $H$ and $P$ stated above.

`EigenvaluesAtMost H P v` says that whenever a non-zero vector $x$ satisfies $Px=x$ and $Hx=ex$ with $e$ real, then $e\le v$. `EigenvaluesAtLeast H (1 - P) c` is the corresponding lower bound for the empty states. `invariantSpread` and `sumRuleWeight` are $\Omega$ and $W$, defined through real parts of traces; for Hermitian $H$, $P$ and $X_\alpha$ these traces are real anyway.

The $X_\alpha$ may be any Hermitian matrices and needn't commute with each other. The theorem covers neither electron interactions beyond an effective one-electron Hamiltonian nor the limit of an infinite basis. In that limit, for $H=p^2/2m+V(x)$, the double commutator for each component is the constant $\hbar^2/m$, which no matrices of finite non-zero size can reproduce, because the trace of a commutator vanishes.

## From eigenvalues to the gap bound

**Expectation values.** Let $R$ be $P$ or $Q$, let $a$ be a lower bound on the eigenvalues of $H$ in the range of $R$, and let $Rx=x$. With an orthonormal eigenbasis $Hu_i=e_iu_i$,

$$x^\dagger Hx=\sum_i e_i|u_i^\dagger x|^2 .$$

If $Ru_i=0$, then $u_i^\dagger x=u_i^\dagger Rx=(Ru_i)^\dagger x=0$. Otherwise $Ru_i$ is a non-zero eigenvector in the range of $R$, since $HRu_i=RHu_i=e_iRu_i$, so $e_i\ge a$. Hence $x^\dagger Hx\ge a\,x^\dagger x$. Upper bounds follow by replacing $H$ with $-H$.

**Traces.** Fix one component $X$ and let $y_j$ be the columns of $Y=QXP$. They lie in the range of $Q$, so

$$\mathrm{tr}(PXQHX)=\mathrm{tr}(Y^\dagger HY)=\sum_j y_j^\dagger Hy_j\ge c\sum_j y_j^\dagger y_j=c\,\mathrm{tr}(PXQX).$$

In the same way, the columns of $PXQ$ give

$$\mathrm{tr}(QXPHX)\le v\,\mathrm{tr}(QXPX)=v\,\mathrm{tr}(PXQX).$$

**Sum rule.** Expanding gives $[X,[H,X]]=2XHX-X^2H-HX^2$. Since $HP=PH$, cyclicity gives $\mathrm{tr}(PX^2H)=\mathrm{tr}(PHX^2)$, and therefore

$$\tfrac12\mathrm{tr}(P[X,[H,X]])=\mathrm{tr}(PXHX)-\mathrm{tr}(XPHX).$$

Insert $H=PH+QH$ in the first term and $1=P+Q$ in front of the second. The common part $\mathrm{tr}(PXPHX)$ cancels:

$$\tfrac12\mathrm{tr}(P[X,[H,X]])=\mathrm{tr}(PXQHX)-\mathrm{tr}(QXPHX)\ge(c-v)\,\mathrm{tr}(PXQX).$$

Summing over $\alpha$ gives the result.

**Two flat bands.** If $H=vP+cQ$, then $PH=vP$ and $QH=cQ$. The last inequality becomes an equality, so $W=(c-v)\Omega$ and the constant in the bound can't be improved.

## Three levels with numbers

Take energies $0,2,5$ with the lowest level occupied, and

$$X=\begin{pmatrix}0&1&1\\1&0&0\\1&0&0\end{pmatrix}.$$

The occupied level couples to each empty level with amplitude 1, so $\Omega=1+1=2$. The diagonal element of $XHX$ in the occupied level is $2+5=7$, and the terms with $H$ at the outside vanish because the occupied energy is zero. Thus $W=\tfrac12\cdot 2\cdot 7=7$. With $v=0$ and $c=2$, the inequality reads $4\le 7$, and the bound on the spread is $2\le 3.5$. The difference comes from the upper empty level, whose excitation energy exceeds the gap.

## The bound in a molecular-orbital calculation

After a Hartree–Fock or Kohn–Sham calculation in a finite basis, the orbitals diagonalise the effective one-electron Hamiltonian. One transforms the position integrals to these orthonormal orbitals and keeps the block between occupied orbitals $i$ and empty orbitals $a$. With orbital energies $\varepsilon_i$ and $\varepsilon_a$,

$$\Omega=\sum_{\alpha,i,a}|\langle a|X_\alpha|i\rangle|^2,\qquad W=\sum_{\alpha,i,a}(\varepsilon_a-\varepsilon_i)|\langle a|X_\alpha|i\rangle|^2 .$$

With at least one orbital of each kind, $c-v$ can be taken as the gap between the highest occupied and the lowest empty orbital. This $\Omega$ counts only the part of $X_\alpha|i\rangle$ that lies inside the basis. The invariant spread computed from integrals of $x_\alpha^2$ also contains the part outside it, and the bound doesn't cover that excess. Foster–Boys localisation mixes the occupied orbitals and lowers only the gauge-dependent part of the spread. The bound concerns $\Omega$, not the total spread of the localised orbitals, and its gap is an orbital-energy gap, not a many-electron excitation energy.

## The Lean file

```lean
import Mathlib

open Matrix

namespace WannierGapBound

noncomputable section

variable {n ι : Type*} [Fintype n] [DecidableEq n] [Fintype ι]

/-- The commutator `[A, B] = AB - BA`. -/
def comm (A B : Matrix n n ℂ) : Matrix n n ℂ := A * B - B * A

/-- `H` is Hermitian and `P` is an orthogonal projector that commutes with it. -/
structure IsBandProjector (H P : Matrix n n ℂ) : Prop where
  hermH : H.IsHermitian
  hermP : P.IsHermitian
  idem : P * P = P
  commute : H * P = P * H

/-- Every real eigenvalue of `H` with an eigenvector in the range of the projector `P` is at least
`a`. -/
def EigenvaluesAtLeast (H P : Matrix n n ℂ) (a : ℝ) : Prop :=
  ∀ (e : ℝ) (x : n → ℂ), x ≠ 0 → P *ᵥ x = x → H *ᵥ x = (e : ℂ) • x → a ≤ e

/-- Every real eigenvalue of `H` with an eigenvector in the range of the projector `P` is at most
`a`. -/
def EigenvaluesAtMost (H P : Matrix n n ℂ) (a : ℝ) : Prop :=
  ∀ (e : ℝ) (x : n → ℂ), x ≠ 0 → P *ᵥ x = x → H *ᵥ x = (e : ℂ) • x → e ≤ a

/-- The gauge-invariant spread `∑ Re tr(P X (1 - P) X)`, summed over the position matrices `X`. -/
def invariantSpread (P : Matrix n n ℂ) (X : ι → Matrix n n ℂ) : ℝ :=
  ∑ i, (trace (P * X i * (1 - P) * X i)).re

/-- The sum-rule weight `½ ∑ Re tr(P [X, [H, X]])`, summed over the position matrices `X`. -/
def sumRuleWeight (H P : Matrix n n ℂ) (X : ι → Matrix n n ℂ) : ℝ :=
  ∑ i, (1 / 2) * (trace (P * comm (X i) (comm H (X i)))).re

/-- For an orthogonal projector commuting with a Hermitian `H`, a lower bound `a` on the eigenvalues
in its range gives `a x†x ≤ x†Hx` for every vector `x` of that range. -/
theorem expectation_bound {H P : Matrix n n ℂ} {a : ℝ} (hb : IsBandProjector H P)
    (h : EigenvaluesAtLeast H P a) (x : n → ℂ) (hx : P *ᵥ x = x) :
    a * (star x ⬝ᵥ x).re ≤ (star x ⬝ᵥ H *ᵥ x).re := by
  let b := hb.hermH.eigenvectorBasis
  let u : n → n → ℂ := fun i => (b i).ofLp
  have heig : ∀ i, H *ᵥ u i = ((hb.hermH.eigenvalues i : ℝ) : ℂ) • u i := fun i =>
    (hb.hermH.mulVec_eigenvectorBasis i).trans (by ext k; simp [u, b])
  have hin : ∀ p q : EuclideanSpace ℂ n, inner ℂ p q = star p.ofLp ⬝ᵥ q.ofLp := fun p q => by
    rw [EuclideanSpace.inner_eq_star_dotProduct, dotProduct_comm]
  -- completeness of the eigenbasis
  have hpars : ∀ y z : n → ℂ,
      star y ⬝ᵥ z = ∑ i, (star y ⬝ᵥ u i) * (star (u i) ⬝ᵥ z) := fun y z => by
    have := b.sum_inner_mul_inner (WithLp.toLp 2 y) (WithLp.toLp 2 z)
    simp only [hin] at this
    exact this.symm
  have hadj : ∀ A : Matrix n n ℂ, A.IsHermitian → ∀ y z : n → ℂ,
      star y ⬝ᵥ A *ᵥ z = star (A *ᵥ y) ⬝ᵥ z := fun A hA y z => by
    rw [Matrix.star_mulVec, hA.eq, Matrix.dotProduct_mulVec]
  rw [hpars x x, hpars x (H *ᵥ x), Complex.re_sum, Complex.re_sum, Finset.mul_sum]
  refine Finset.sum_le_sum fun i _ => ?_
  rw [hadj H hb.hermH, heig i, star_smul, smul_dotProduct, Matrix.star_dotProduct x (u i)]
  by_cases hP : P *ᵥ u i = 0
  · -- eigenvectors orthogonal to the range do not contribute
    have h0 : star (u i) ⬝ᵥ x = 0 := by
      rw [← hx, hadj P hb.hermP, hP, star_zero, zero_dotProduct]
    simp [h0]
  · have he : a ≤ hb.hermH.eigenvalues i := by
      refine h _ (P *ᵥ u i) hP ?_ ?_
      · rw [Matrix.mulVec_mulVec, hb.idem]
      · rw [Matrix.mulVec_mulVec, hb.commute, ← Matrix.mulVec_mulVec, heig i,
          Matrix.mulVec_smul]
    have := mul_le_mul_of_nonneg_right he (Complex.normSq_nonneg (star (u i) ⬝ᵥ x))
    simp only [Complex.normSq_apply] at this
    simp [Complex.mul_re, Complex.mul_im]
    nlinarith [this]

/-- For orthogonal projectors `P` and `Q`, with `Q` commuting with a Hermitian `H`, and Hermitian
`X`, a lower bound `a` on the eigenvalues in the range of `Q` gives `a tr(P X Q X) ≤ tr(P X Q H X)`.
-/
theorem transition_bound {H P Q X : Matrix n n ℂ} {a : ℝ} (hb : IsBandProjector H Q)
    (hP : P.IsHermitian) (hPP : P * P = P) (hX : X.IsHermitian)
    (h : EigenvaluesAtLeast H Q a) :
    a * (trace (P * X * Q * X)).re ≤ (trace (P * X * (Q * H) * X)).re := by
  have hY : (Q * X * P)ᴴ = P * X * Q := by
    rw [conjTranspose_mul, conjTranspose_mul, hP.eq, hX.eq, hb.hermP.eq, mul_assoc]
  have hblock : ∀ M : Matrix n n ℂ, M * Q = Q * M →
      trace ((Q * X * P)ᴴ * (M * (Q * X * P))) = trace (P * X * (Q * M) * X) := fun M hM => by
    have hQ : Q * M * Q = Q * M := by rw [mul_assoc, hM, ← mul_assoc, hb.idem]
    calc trace ((Q * X * P)ᴴ * (M * (Q * X * P)))
        = trace ((P * X * (Q * M * Q) * X) * P) := by rw [hY]; simp only [mul_assoc]
      _ = trace (P * (P * X * (Q * M * Q) * X)) := trace_mul_comm _ _
      _ = trace (P * P * X * (Q * M * Q) * X) := by simp only [mul_assoc]
      _ = trace (P * X * (Q * M) * X) := by rw [hPP, hQ]
  -- the trace is a sum of expectation values over the columns of `Q X P`
  have hcol : ∀ Y M : Matrix n n ℂ, trace (Yᴴ * (M * Y)) =
      ∑ j, star (fun i => Y i j) ⬝ᵥ M *ᵥ (fun i => Y i j) := fun Y M => by
    simp [Matrix.trace, Matrix.mul_apply, dotProduct, Matrix.mulVec]
  have h1 := hblock 1 (by rw [one_mul, mul_one])
  rw [mul_one] at h1
  rw [← h1, ← hblock H hb.commute, hcol, hcol, Complex.re_sum, Complex.re_sum, Finset.mul_sum]
  refine Finset.sum_le_sum fun j _ => ?_
  rw [Matrix.one_mulVec]
  refine expectation_bound hb h _ ?_
  have hQY : Q * (Q * X * P) = Q * X * P := by rw [← mul_assoc, ← mul_assoc, hb.idem]
  ext i
  exact congrFun (congrFun hQY i) j

/-- Sum rule: if `H` commutes with `P`, then `tr(P [X, [H, X]])` is twice the difference of
`tr(P X (1 - P) H X)` and `tr((1 - P) X P H X)`. -/
theorem sum_rule {H P : Matrix n n ℂ} (hc : H * P = P * H) (X : Matrix n n ℂ) :
    trace (P * comm X (comm H X)) =
      2 * (trace (P * X * ((1 - P) * H) * X) - trace ((1 - P) * X * (P * H) * X)) := by
  have h1 : trace (P * X * X * H) = trace (P * H * X * X) := by
    rw [trace_mul_comm, ← mul_assoc, ← mul_assoc, hc]
  have h2 : trace (X * (P * H * X)) = trace (P * H * X * X) := trace_mul_comm _ _
  have e1 : P * comm X (comm H X) =
      P * X * H * X + P * X * H * X - P * X * X * H - P * H * X * X := by
    unfold comm; noncomm_ring
  have e2 : P * X * ((1 - P) * H) * X = P * X * H * X - P * X * P * H * X := by noncomm_ring
  have e3 : (1 - P) * X * (P * H) * X = X * (P * H * X) - P * X * P * H * X := by noncomm_ring
  rw [e1, e2, e3]
  simp only [trace_sub, trace_add]
  linear_combination 2 * h2 - h1

/-- Let an orthogonal projector `P` commute with a Hermitian `H` whose eigenvalues are at most `v`
on the range of `P` and at least `c` on that of `1 - P`. For Hermitian position matrices, `c - v`
times the invariant spread is at most the sum-rule weight. -/
theorem gap_mul_spread_le {H P : Matrix n n ℂ} {v c : ℝ} (hb : IsBandProjector H P)
    (hv : EigenvaluesAtMost H P v) (hc : EigenvaluesAtLeast H (1 - P) c)
    (X : ι → Matrix n n ℂ) (hX : ∀ i, (X i).IsHermitian) :
    (c - v) * invariantSpread P X ≤ sumRuleWeight H P X := by
  have hQ : IsBandProjector H (1 - P) :=
    ⟨hb.hermH, Matrix.isHermitian_one.sub hb.hermP,
      by rw [mul_sub, sub_mul, sub_mul, hb.idem]; simp,
      by rw [mul_sub, sub_mul, hb.commute, mul_one, one_mul]⟩
  have hN : IsBandProjector (-H) P :=
    ⟨hb.hermH.neg, hb.hermP, hb.idem, by rw [neg_mul, mul_neg, hb.commute]⟩
  have hv' : EigenvaluesAtLeast (-H) P (-v) := fun e x hx hPx he => by
    have := hv (-e) x hx hPx (by
      rw [Matrix.neg_mulVec] at he
      rw [← neg_neg (H *ᵥ x), he]; simp)
    linarith
  unfold invariantSpread sumRuleWeight
  rw [Finset.mul_sum]
  refine Finset.sum_le_sum fun i _ => ?_
  -- empty levels are at least `c`, occupied levels at most `v`
  have h1 := transition_bound hQ hb.hermP hb.idem (hX i) hc
  have h2 := transition_bound hN hQ.hermP hQ.idem (hX i) hv'
  have h3 : trace ((1 - P) * X i * P * X i) = trace (P * X i * (1 - P) * X i) := by
    rw [mul_assoc ((1 - P) * X i), trace_mul_comm, ← mul_assoc]
  rw [h3] at h2
  simp only [mul_neg, neg_mul, trace_neg, Complex.neg_re] at h2
  have hs := congrArg Complex.re (sum_rule hb.commute (X i))
  simp only [Complex.mul_re, Complex.re_ofNat, Complex.im_ofNat, zero_mul, sub_zero,
    Complex.sub_re] at hs
  rw [hs]
  linarith

/-- Under the hypotheses of `gap_mul_spread_le` and with `v < c`, the invariant spread is at most
the sum-rule weight divided by `c - v`. -/
theorem spread_le_div_gap {H P : Matrix n n ℂ} {v c : ℝ} (hb : IsBandProjector H P)
    (hv : EigenvaluesAtMost H P v) (hc : EigenvaluesAtLeast H (1 - P) c) (hgap : v < c)
    (X : ι → Matrix n n ℂ) (hX : ∀ i, (X i).IsHermitian) :
    invariantSpread P X ≤ sumRuleWeight H P X / (c - v) := by
  rw [le_div_iff₀ (sub_pos.mpr hgap), mul_comm]
  exact gap_mul_spread_le hb hv hc X hX

/-- Sharpness: for two flat bands, `H = v P + c (1 - P)` with `P` idempotent, the sum-rule weight
equals `c - v` times the invariant spread. -/
theorem flat_bands_equality {P : Matrix n n ℂ} (hP : P * P = P) (v c : ℝ)
    (X : ι → Matrix n n ℂ) :
    sumRuleWeight ((v : ℂ) • P + (c : ℂ) • (1 - P)) P X = (c - v) * invariantSpread P X := by
  have hPH : P * ((v : ℂ) • P + (c : ℂ) • (1 - P)) = (v : ℂ) • P := by
    simp [mul_add, mul_sub, hP]
  have hHP : ((v : ℂ) • P + (c : ℂ) • (1 - P)) * P = (v : ℂ) • P := by
    simp [add_mul, sub_mul, hP]
  have hQH : (1 - P) * ((v : ℂ) • P + (c : ℂ) • (1 - P)) = (c : ℂ) • (1 - P) := by
    rw [sub_mul, one_mul, hPH, add_sub_cancel_left]
  unfold sumRuleWeight invariantSpread
  rw [Finset.mul_sum]
  refine Finset.sum_congr rfl fun i _ => ?_
  have h3 : trace ((1 - P) * X i * P * X i) = trace (P * X i * (1 - P) * X i) := by
    rw [mul_assoc ((1 - P) * X i), trace_mul_comm, ← mul_assoc]
  rw [sum_rule (hHP.trans hPH.symm), hPH, hQH]
  simp only [mul_smul_comm, smul_mul_assoc, trace_smul, smul_eq_mul, h3]
  simp [Complex.mul_re]
  ring

/-- The two-level system with energies `-1` and `1`, its lower level occupied, and the position
matrix that swaps the levels meets the hypotheses of `gap_mul_spread_le` with `v = -1`, `c = 1` and
has invariant spread `1`. -/
theorem gap_bound_witness :
    IsBandProjector !![(-1 : ℂ), 0; 0, 1] !![1, 0; 0, 0] ∧
    EigenvaluesAtMost !![(-1 : ℂ), 0; 0, 1] !![1, 0; 0, 0] (-1) ∧
    EigenvaluesAtLeast !![(-1 : ℂ), 0; 0, 1] (1 - !![1, 0; 0, 0]) 1 ∧
    (!![(0 : ℂ), 1; 1, 0]).IsHermitian ∧
    invariantSpread !![(1 : ℂ), 0; 0, 0] (fun _ : Fin 1 => !![0, 1; 1, 0]) = 1 := by
  refine ⟨⟨?_, ?_, ?_, ?_⟩, ?_, ?_, ?_, ?_⟩
  · ext i j; fin_cases i <;> fin_cases j <;> simp
  · ext i j; fin_cases i <;> fin_cases j <;> simp
  · ext i j; fin_cases i <;> fin_cases j <;> simp [Matrix.mul_apply, Fin.sum_univ_succ]
  · ext i j; fin_cases i <;> fin_cases j <;> simp [Matrix.mul_apply, Fin.sum_univ_succ]
  · intro e x hx hP he
    have h1 : 0 = x 1 := by
      simpa [Matrix.mulVec, dotProduct, Fin.sum_univ_succ] using congrFun hP 1
    have h0 : -x 0 = (e : ℂ) * x 0 := by
      simpa [Matrix.mulVec, dotProduct, Fin.sum_univ_succ] using congrFun he 0
    have hne : x 0 ≠ 0 := fun h => hx (by ext k; fin_cases k <;> simp [h, ← h1])
    have h2 : (e : ℂ) = ((-1 : ℝ) : ℂ) :=
      mul_right_cancel₀ hne (by push_cast; linear_combination -h0)
    exact (Complex.ofReal_injective h2).le
  · intro e x hx hP he
    have h0 : 0 = x 0 := by
      simpa [Matrix.sub_mulVec, Matrix.mulVec, dotProduct, Fin.sum_univ_succ] using congrFun hP 0
    have h1 : x 1 = (e : ℂ) * x 1 := by
      simpa [Matrix.mulVec, dotProduct, Fin.sum_univ_succ] using congrFun he 1
    have hne : x 1 ≠ 0 := fun h => hx (by ext k; fin_cases k <;> simp [h, ← h0])
    have h2 : ((1 : ℝ) : ℂ) = (e : ℂ) :=
      mul_right_cancel₀ hne (by push_cast; linear_combination h1)
    exact (Complex.ofReal_injective h2).le
  · ext i j; fin_cases i <;> fin_cases j <;> simp
  · have hQ : (1 : Matrix (Fin 2) (Fin 2) ℂ) - !![1, 0; 0, 0] = !![0, 0; 0, 1] := by
      ext i j; fin_cases i <;> fin_cases j <;> simp
    simp only [invariantSpread, hQ]
    simp [Matrix.trace, Fin.sum_univ_succ]

end

end WannierGapBound
```

```lean
#print axioms WannierGapBound.spread_le_div_gap
#print axioms WannierGapBound.flat_bands_equality
```

```
'WannierGapBound.spread_le_div_gap' depends on axioms: [propext, Classical.choice, Quot.sound]
'WannierGapBound.flat_bands_equality' depends on axioms: [propext, Classical.choice, Quot.sound]
```

## How the lemmas assemble the bound

`expectation_bound` is the eigenbasis argument. Inside it, `hpars` is completeness of the eigenbasis and `hadj` moves a Hermitian matrix to the other side of the scalar product. The split `by_cases hP` separates eigenvectors annihilated by the projector from those with a non-zero projection. It is needed because the eigenvalue hypothesis applies only to non-zero vectors. The hypothesis is applied to the projected eigenvector, since with degenerate levels the chosen eigenvectors may have components in both ranges.

`transition_bound` handles the traces. Its `Q` is a general projector commuting with `H`, not necessarily $1-P$. The step `hblock` rewrites $\mathrm{tr}(Y^\dagger MY)$ by cyclicity and is used with $M=1$ and $M=H$. The step `hcol` turns such a trace into a sum over columns, to which `expectation_bound` applies term by term.

`sum_rule` needs only $HP=PH$. The tactic `noncomm_ring` expands the products without reordering factors, and `linear_combination` combines the expansions with the two cyclic identities `h1` and `h2`.

`gap_mul_spread_le` uses `transition_bound` twice: with $H$ and the range of $1-P$ for the empty states, then with $-H$ and the range of $P$ for the occupied ones, where the upper bound $v$ becomes the lower bound $-v$. The identity `h3` shows that both estimates contain the same spread. After the sum rule is inserted, `linarith` finishes each component. `spread_le_div_gap` divides by the positive gap.

`flat_bands_equality` puts $PH=vP$ and $QH=cQ$ into the sum rule. It assumes only $P^2=P$, with no Hermiticity of $P$ or of the position matrices and no ordering of $v$ and $c$.

`gap_bound_witness` checks a two-level system with energies $-1$ and $1$ and a position matrix that swaps the levels. It meets all the hypotheses with an open gap and has $\Omega=1$, so the bound applies to a case with non-zero spread.
